import Mathlib

/-!
# Phonon contribution to the photoemission linewidth: two identities

Electrons in a metal scatter from phonons in thermal equilibrium at temperature T. To second order in the coupling, this gives the photoemission self-energy Σ, with Γ = |Im Σ|. Energies are measured from the Fermi level. In the first theorem, x is the electron energy and y the phonon energy, both divided by k_BT, and 1/(exp(u) + 1) is the Fermi function at the reduced energy u.

The coupling function α²F, assumed independent of the electron energies, is extended to negative phonon energies as an odd function. The second theorem concerns a component sin(t·ν) of this extension with unit amplitude, where ν is the phonon energy. There w is the electron energy, t is the angular frequency of the oscillation in energy (unit: inverse energy), and kk is the factor by which thermal broadening multiplies its amplitude, the Fourier transform at t of minus the energy derivative of the Fermi function.
-/

open Real

namespace PhononContributionToThePhotoemissionLinewidth

/-- The probability that a state at the reduced energy x − y is empty equals the Fermi occupation at the opposite energy, y − x. -/
theorem fermi_vacancy_eq_occupation_at_opposite_energy (x y : ℝ) (hx : 0 < x) (hy : 0 < y) :
    1 - 1 / (exp (x - y) + 1) = 1 / (exp (y - x) + 1) := by
  simp only [Real.exp_add, Real.exp_sub, Real.exp_neg]
  field_simp
  ring

/-- The oscillating contribution −(π·kk/t)·cos(t·w) to Γ has the derivative π·kk·sin(t·w) with respect to the electron energy w. -/
theorem deriv_linewidth_oscillation (w t kk : ℝ) (hw : 0 < w) (ht : 0 < t) (hkk : 0 < kk) :
    deriv (fun w ↦ (-π) * kk / t * cos (t * w)) w = π * kk * sin (t * w) := by
  have hder : HasDerivAt (fun w ↦ (-π) * kk / t * cos (t * w)) _ w :=
    ((hasDerivAt_id' _).const_mul t).cos.const_mul ((-π) * kk / t)
  rw [hder.deriv]
  field_simp

end PhononContributionToThePhotoemissionLinewidth
